import Mathlib

/-!
# Shrinkage of effective cluster interactions and cluster sums for rock-salt Ti–Ta–N

A cluster expansion with orthonormal columns is fitted to energies by minimising half the squared residual plus a penalty. For each effective cluster interaction J, the ridge penalty is ½·lam·J², with lam dimensionless, and the ℓ₁ penalty is tau·|J|, with tau an energy. The ridge divides the unpenalised interaction by 1 + lam; soft thresholding lowers its magnitude by tau, or sets it to zero if the magnitude is at most tau.

In rock-salt Ti–Ta–N with a full nitrogen sublattice, a cubic cell has four metal sites, with σ = +1 for Ta and σ = −1 for Ti. For n Ta atoms the generating function is (1 + t)ⁿ(1 − t)⁴⁻ⁿ. Its coefficient of tᵏ is the sum, over all clusters of k sites in the cell, of the products of σ. The variable t only labels the cluster size and is taken as a positive real number.
-/

open Real

namespace ShrinkageOfEffectiveClusterInteractionsAnd

/-- For an unpenalised interaction of magnitude tau(1 + lam)/lam, soft thresholding and the ridge leave the same magnitude. -/
theorem soft_threshold_eq_ridge_at_crossover (lam tau : ℝ) (hlam : 0 < lam) (htau : 0 < tau) :
    tau * (1 + lam) / lam - tau = tau * (1 + lam) / lam / (1 + lam) := by
  field_simp
  ring

/-- For TiN, with Ti on all four metal sites, the generating function gives the cluster sums 1, −4, 6, −4 and 1 for clusters of zero to four sites. -/
theorem cluster_sums_four_ti (t : ℝ) (ht : 0 < t) :
    (1 - t) ^ 4 = 1 - 4 * t + 6 * t ^ 2 - 4 * t ^ 3 + t ^ 4 := by
  ring

/-- For Ti₃TaN₄, with one Ta atom on the four metal sites, the cluster sums are 1, −2, 0, 2 and −1 for clusters of zero to four sites. -/
theorem cluster_sums_three_ti_one_ta (t : ℝ) (ht : 0 < t) :
    (1 + t) * (1 - t) ^ 3 = 1 - 2 * t + 2 * t ^ 3 - t ^ 4 := by
  ring

/-- For TiTaN₂, with two Ta atoms on the four metal sites, the cluster sums are 1, 0, −2, 0 and 1 for clusters of zero to four sites. -/
theorem cluster_sums_two_ti_two_ta (t : ℝ) (ht : 0 < t) :
    (1 + t) ^ 2 * (1 - t) ^ 2 = 1 - 2 * t ^ 2 + t ^ 4 := by
  ring

/-- For TiTa₃N₄, with three Ta atoms on the four metal sites, the cluster sums are 1, 2, 0, −2 and −1 for clusters of zero to four sites. -/
theorem cluster_sums_one_ti_three_ta (t : ℝ) (ht : 0 < t) :
    (1 + t) ^ 3 * (1 - t) = 1 + 2 * t - 2 * t ^ 3 - t ^ 4 := by
  ring

end ShrinkageOfEffectiveClusterInteractionsAnd
